# First-order infrared–Raman mutual exclusion for nondegenerate modes of a centrosymmetric molecule

Let $V$ be the real normed space of nuclear configurations, with the origin at the centre of the molecule. Inversion is a continuous linear map $P:V\to V$ that reverses all positions and exchanges equivalent atoms. The equilibrium is $x_0$ (`x₀`). The harmonic operator $H$ is linear, and a mode $u$ with eigenvalue $\kappa$ satisfies $Hu=\kappa u$; for ordinary normal modes $\kappa=\omega^2$.

The dipole $\mu:V\to E$ and the polarizability $\alpha:V\to F$ take values in arbitrary real normed spaces, which covers vectors and tensors. Their derivatives at $x_0$ are the linear maps $\mu'$ and $\alpha'$. A displacement $v$ is infrared silent if $\mu'(v)=0$ and Raman silent if $\alpha'(v)=0$, both to first order. It is even if $Pv=v$ and odd if $Pv=-v$.

```lean
import Mathlib

noncomputable section

namespace MutualExclusion

variable {V E F : Type*} [NormedAddCommGroup V] [NormedSpace ℝ V]
  [NormedAddCommGroup E] [NormedSpace ℝ E] [NormedAddCommGroup F] [NormedSpace ℝ F]
```

## A differentiable property at a centrosymmetric equilibrium

The hypothesis `hx`, $Px_0=x_0$, says that the equilibrium itself has the inversion centre. `HasFDerivAt μ μ' x₀` says that $\mu$ is differentiable there with derivative $\mu'$, and likewise for $\alpha$.

By hand, let a property $f$ obey $f(Px)=Sf(x)$ with $S$ linear. Differentiating at $x_0$ along $v$ gives $f'(Pv)$ on the left, because the outer derivative is taken at $Px_0=x_0$, and $Sf'(v)$ on the right. Hence $f'(Pv)=Sf'(v)$. The proof obtains the two sides as derivatives of the same function and equates them by uniqueness.

```lean
/-- If a property `f` of the molecule transforms by `S` under a symmetry `P` that fixes the
equilibrium `x₀`, then its derivative at `x₀` transforms in the same way. -/
theorem deriv_equivariant {P : V →L[ℝ] V} {S : E →L[ℝ] E} {f : V → E} {f' : V →L[ℝ] E}
    {x₀ : V} (hx : P x₀ = x₀) (hf : HasFDerivAt f f' x₀)
    (hS : ∀ x, f (P x) = S (f x)) (v : V) : f' (P v) = S (f' v) := by
  -- differentiate both sides of the symmetry relation at the fixed point
  have h1 : HasFDerivAt (fun x => f (P x)) (f'.comp P) x₀ := by
    have h : HasFDerivAt f f' (P x₀) := by rw [hx]; exact hf
    exact h.comp x₀ P.hasFDerivAt
  have h2 : HasFDerivAt (fun x => S (f x)) (S.comp f') x₀ := S.hasFDerivAt.comp x₀ hf
  have h3 : (fun x => f (P x)) = fun x => S (f x) := funext hS
  rw [h3] at h1
  exact DFunLike.congr_fun (h1.unique h2) v
```

Without a fixed equilibrium, exclusion can fail. On $V=\mathbb R$ take $Px=-x$, $\mu(x)=x$, $\alpha(x)=x^2$ and $x_0=1$: the derivatives are $1$ and $2$. Without differentiability, $\mu'$ and $\alpha'$ would be unrelated to the molecule.

## Harmonic forces that respect inversion

The hypothesis `hH`, $HP=PH$, holds when inversion exchanges only atoms of equal mass and leaves the potential energy unchanged. It follows from the previous derivation with $f$ the force field and $S=P$. For normal modes, the field is minus the mass-scaled force, so that its derivative is $H$.

```lean
/-- If a force field respects the symmetry `P` and `P` fixes `x₀`, then the derivative `H` of
the field at `x₀` commutes with `P`. -/
theorem force_constants_commute {P H : V →L[ℝ] V} {force : V → V} {x₀ : V}
    (hx : P x₀ = x₀) (hf : HasFDerivAt force H x₀)
    (hS : ∀ x, force (P x) = P (force x)) (v : V) : H (P v) = P (H v) :=
  deriv_equivariant hx hf hS v
```

The commutation is needed to keep $Pu$ in the eigenspace of $u$. Without it, take $V=\mathbb R^2$, $P(s,t)=(s,-t)$, $H(s,t)=(t,s)$, $x_0=0$, $\mu=t$ and $\alpha=s$. The vector $(1,1)$ spans the eigenspace for $\kappa=1$, yet both derivatives along it equal $1$.

## An odd dipole and an even polarizability

Inversion reverses a vector, so $\mu(Px)=-\mu(x)$ (`hμ`); a second-rank tensor acquires two minus signs, so $\alpha(Px)=\alpha(x)$ (`hα`). Lean requires both relations on all of $V$, an idealisation that includes configurations with coincident nuclei.

For even $v$, the derivative rule with $S=-1$ gives $\mu'(v)=\mu'(Pv)=-\mu'(v)$, so $2\mu'(v)=0$ and $v$ is infrared silent.

```lean
/-- A dipole moment that is odd under `P`, differentiable at a configuration fixed by `P`, has
zero derivative there along every even displacement. -/
theorem even_infrared_silent {P : V →L[ℝ] V} {μ : V → E} {μ' : V →L[ℝ] E} {x₀ v : V}
    (hx : P x₀ = x₀) (hμ' : HasFDerivAt μ μ' x₀) (hμ : ∀ x, μ (P x) = -μ x)
    (hv : P v = v) : μ' v = 0 := by
  have h : μ' (P v) = -μ' v := by
    simpa using deriv_equivariant (S := -ContinuousLinearMap.id ℝ E) hx hμ'
      (fun x => by simpa using hμ x) v
  rw [hv] at h
  have h2 : (2 : ℝ) • μ' v = 0 := by linear_combination (norm := module) h
  exact (smul_eq_zero.mp h2).resolve_left two_ne_zero
```

For odd $v$, the rule with $S=1$ gives $-\alpha'(v)=\alpha'(Pv)=\alpha'(v)$, so $v$ is Raman silent. In both proofs the tactic `linear_combination` produces the factor of two, which is then cancelled.

```lean
/-- A polarizability that is even under `P`, differentiable at a configuration fixed by `P`, has
zero derivative there along every odd displacement. -/
theorem odd_raman_silent {P : V →L[ℝ] V} {α : V → F} {α' : V →L[ℝ] F} {x₀ v : V}
    (hx : P x₀ = x₀) (hα' : HasFDerivAt α α' x₀) (hα : ∀ x, α (P x) = α x)
    (hv : P v = -v) : α' v = 0 := by
  have h : α' (P v) = α' v :=
    deriv_equivariant (S := ContinuousLinearMap.id ℝ F) hx hα' hα v
  rw [hv, map_neg] at h
  have h2 : (2 : ℝ) • α' v = 0 := by linear_combination (norm := module) -h
  exact (smul_eq_zero.mp h2).resolve_left two_ne_zero
```

Each parity matters. On $\mathbb R$ with $x_0=0$ and $\mu(x)=\alpha(x)=x$, both derivatives are $1$. The choice $P=1$ violates only `hμ`, and $P=-1$ violates only `hα`.

## Inversion applied twice

The hypothesis `hP`, $P^2=1$, says that two inversions restore every configuration. Suppose that $u$ spans its eigenspace. Then
$$H(Pu)=P(Hu)=\kappa Pu,$$
so $Pu=cu$ for some real $c$. Applying $P$ again gives $u=c^2u$. Either $u=0$, which is trivially even, or $c=\pm1$. The proof follows these steps, with $(c^2-1)u=0$ as the point where the cases divide.

```lean
/-- If `P` squares to one and commutes with `H`, a vector that spans an eigenspace of `H` is
even or odd under `P`. -/
theorem mode_parity {P : V →L[ℝ] V} {H : Module.End ℝ V} {κ : ℝ} {u : V}
    (hP : ∀ x, P (P x) = x) (hH : ∀ x, H (P x) = P (H x))
    (hu : Module.End.eigenspace H κ = Submodule.span ℝ {u}) : P u = u ∨ P u = -u := by
  have hmem : u ∈ Module.End.eigenspace H κ := by
    rw [hu]; exact Submodule.mem_span_singleton_self u
  have h1 : H u = κ • u := Module.End.mem_eigenspace_iff.mp hmem
  -- the image of the mode lies in the same one-dimensional eigenspace
  have h2 : P u ∈ Module.End.eigenspace H κ := by
    rw [Module.End.mem_eigenspace_iff, hH, h1, map_smul]
  rw [hu, Submodule.mem_span_singleton] at h2
  obtain ⟨c, hc⟩ := h2
  have h3 : (c * c - 1) • u = 0 := by
    have h := hP u
    rw [← hc, map_smul, ← hc, smul_smul] at h
    rw [sub_smul, one_smul, h, sub_self]
  rcases smul_eq_zero.mp h3 with h | h
  · have h4 : (c - 1) * (c + 1) = 0 := by linear_combination h
    rcases mul_eq_zero.mp h4 with h | h
    · left; rw [← hc, show c = 1 by linarith, one_smul]
    · right; rw [← hc, show c = -1 by linarith, neg_smul, one_smul]
  · left; rw [h, map_zero]
```

Without `hP` the mode may lack a parity: $P=2$ on $\mathbb R$ is an example. Exclusion would nevertheless survive, since $Pu=cu$ gives $(c+1)\mu'(u)=0$ and $(c-1)\alpha'(u)=0$, and the two factors are never both zero. This stronger version is argued here by hand only; the theorem below assumes $P^2=1$.

## A mode that spans its eigenspace

The hypothesis `hu` equates `Module.End.eigenspace H κ` with the span of `u`: for $u\neq0$, the frequency is nondegenerate. The mode is then even or odd, and the parity results give $\mu'(u)=0$ or $\alpha'(u)=0$. In the proof, `.imp` sends the two cases of `mode_parity` to the two silence lemmas.

```lean
/-- Infrared-Raman mutual exclusion: let the inversion `P` fix the equilibrium and commute with
`H`, the dipole be odd and the polarizability even. Along a mode that spans an eigenspace
of `H`, the dipole derivative or the polarizability derivative vanishes. -/
theorem mutual_exclusion {P : V →L[ℝ] V} {H : Module.End ℝ V} {κ : ℝ} {x₀ u : V}
    {μ : V → E} {α : V → F} {μ' : V →L[ℝ] E} {α' : V →L[ℝ] F}
    (hP : ∀ x, P (P x) = x) (hx : P x₀ = x₀) (hH : ∀ x, H (P x) = P (H x))
    (hu : Module.End.eigenspace H κ = Submodule.span ℝ {u})
    (hμ' : HasFDerivAt μ μ' x₀) (hα' : HasFDerivAt α α' x₀)
    (hμ : ∀ x, μ (P x) = -μ x) (hα : ∀ x, α (P x) = α x) : μ' u = 0 ∨ α' u = 0 :=
  (mode_parity hP hH hu).imp (even_infrared_silent hx hμ' hμ) (odd_raman_silent hx hα' hα)
```

The conclusion allows a mode to be silent in both spectra. It concerns first derivatives, and so leaves out overtones, combination bands and anharmonic effects. In a harmonic frequency calculation, a nondegenerate mode with both derivatives clearly nonzero therefore indicates that the geometry, the masses, the force constants or the computed properties lack the inversion symmetry. Unequal isotopes at equivalent sites are one possible cause.

If all modes of a degenerate level have the same parity, as in the bend of carbon dioxide, the parity results still give exclusion. For a level that may contain both parities, a weaker statement remains. For $Hv=\kappa v$, set
$$g=\tfrac12(v+Pv),\qquad w=\tfrac12(v-Pv).$$
Then $v=g+w$, $Pg=g$ and $Pw=-w$. Since $H$ commutes with $P$, both parts satisfy the eigenvalue equation for $\kappa$, although either may be zero. Thus $g$ is infrared silent and $w$ is Raman silent.

```lean
/-- Let the inversion `P` fix the equilibrium and commute with `H`, the dipole be odd and the
polarizability even. For any degeneracy, a mode is the sum of an infrared-silent and a Raman-silent
displacement that obey the same eigenvalue equation. -/
theorem degenerate_mode_splits {P : V →L[ℝ] V} {H : Module.End ℝ V} {κ : ℝ} {x₀ v : V}
    {μ : V → E} {α : V → F} {μ' : V →L[ℝ] E} {α' : V →L[ℝ] F}
    (hP : ∀ x, P (P x) = x) (hx : P x₀ = x₀) (hH : ∀ x, H (P x) = P (H x))
    (hv : H v = κ • v) (hμ' : HasFDerivAt μ μ' x₀) (hα' : HasFDerivAt α α' x₀)
    (hμ : ∀ x, μ (P x) = -μ x) (hα : ∀ x, α (P x) = α x) :
    ∃ g w : V, v = g + w ∧ H g = κ • g ∧ H w = κ • w ∧ μ' g = 0 ∧ α' w = 0 := by
  -- project on the even and the odd part
  refine ⟨(1 / 2 : ℝ) • (v + P v), (1 / 2 : ℝ) • (v - P v), by module, ?_, ?_,
    even_infrared_silent hx hμ' hμ ?_, odd_raman_silent hx hα' hα ?_⟩
  · simp only [map_smul, map_add, hH, hv]; module
  · simp only [map_smul, map_sub, hH, hv]; module
  · simp only [map_smul, map_add, hP]; module
  · simp only [map_smul, map_sub, hP]; module
```

Exclusion itself can fail when a level contains both parities. The counter-example uses one even coordinate $s$ and one odd coordinate $t$.

```lean
/-- The map `(s, t) ↦ (s, -t)` on one even and one odd coordinate. -/
def planeInversion : ℝ × ℝ →L[ℝ] ℝ × ℝ :=
  (ContinuousLinearMap.fst ℝ ℝ ℝ).prod (-ContinuousLinearMap.snd ℝ ℝ ℝ)
```

With $H=1$, $x_0=0$, $\mu=t$ and $\alpha=s$, every other hypothesis holds. The vector $(1,1)$ is an eigenvector, and both properties, being linear, have derivative $1$ along it.

```lean
/-- Exclusion can fail in a degenerate level: with `H = 1`, the odd dipole `t` and the even
polarizability `s`, both linear, are nonzero along the eigenvector `(1, 1)`. -/
theorem degenerate_both_active :
    (∀ x, planeInversion (planeInversion x) = x) ∧
    (∀ x, (planeInversion x).2 = -x.2) ∧ (∀ x, (planeInversion x).1 = x.1) ∧
    ((1, 1) : ℝ × ℝ) ∈ Module.End.eigenspace (1 : Module.End ℝ (ℝ × ℝ)) 1 ∧
    ((1, 1) : ℝ × ℝ).2 ≠ 0 ∧ ((1, 1) : ℝ × ℝ).1 ≠ 0 := by
  refine ⟨fun x => ?_, fun x => rfl, fun x => rfl, ?_, one_ne_zero, one_ne_zero⟩
  · exact Prod.ext rfl (neg_neg x.2)
  · rw [Module.End.mem_eigenspace_iff, one_smul]; rfl
```

## All hypotheses together in a triatomic chain

Three atoms on a line have positions $r_0,r_1,r_2$ (`x 0`, `x 1`, `x 2`). Inversion sends them to $(-r_2,-r_1,-r_0)$.

```lean
/-- Inversion of three atoms on a line: positions change sign and the end atoms swap. -/
def chainInversion : (Fin 3 → ℝ) →L[ℝ] (Fin 3 → ℝ) :=
  LinearMap.toContinuousLinearMap
    ({ toFun := fun x => ![-x 2, -x 1, -x 0]
       map_add' := by intro x y; ext i; fin_cases i <;> simp <;> ring
       map_smul' := by intro c x; ext i; fin_cases i <;> simp } :
      (Fin 3 → ℝ) →ₗ[ℝ] (Fin 3 → ℝ))
```

Two equal springs of constant $k$ join end atoms of mass $m$ to a central atom of mass $M$. With $a=k/m$ and $b=k/M$, the operator acts on displacements, also written $r$, as
$$Hr=\bigl(a(r_0-r_1),\;b(2r_1-r_0-r_2),\;a(r_2-r_1)\bigr).$$

```lean
/-- Harmonic operator of a chain with two equal springs; `a` and `b` are the spring constant
divided by the end mass and by the central mass. -/
def chainH (a b : ℝ) : Module.End ℝ (Fin 3 → ℝ) where
  toFun x := ![a * (x 0 - x 1), b * (2 * x 1 - x 0 - x 2), a * (x 2 - x 1)]
  map_add' := by intro x y; ext i; fin_cases i <;> simp <;> ring
  map_smul' := by intro c x; ext i; fin_cases i <;> simp <;> ring
```

Fixed charges $q,-2q,q$ give the dipole $q(r_0-2r_1+r_2)$.

```lean
/-- Dipole moment of the chain with charges `q`, `-2q`, `q`. -/
def chainDipole (q : ℝ) : (Fin 3 → ℝ) →L[ℝ] ℝ :=
  LinearMap.toContinuousLinearMap
    ({ toFun := fun x => q * (x 0 - 2 * x 1 + x 2)
       map_add' := by intro x y; simp only [Pi.add_apply]; ring
       map_smul' := by
        intro c x; simp only [Pi.smul_apply, smul_eq_mul, RingHom.id_apply]; ring } :
      (Fin 3 → ℝ) →ₗ[ℝ] ℝ)
```

The polarizability is modelled by one component, $r_2-r_0$, with its slope set to one. This stands for a response that grows as the molecule lengthens.

```lean
/-- Model polarizability of the chain, equal to the distance coordinate of the end atoms. -/
def chainPolarizability : (Fin 3 → ℝ) →L[ℝ] ℝ :=
  LinearMap.toContinuousLinearMap
    ({ toFun := fun x => x 2 - x 0
       map_add' := by intro x y; simp only [Pi.add_apply]; ring
       map_smul' := by
        intro c x; simp only [Pi.smul_apply, smul_eq_mul, RingHom.id_apply]; ring } :
      (Fin 3 → ℝ) →ₗ[ℝ] ℝ)
```

For $\kappa=a$, the first row gives $r_1=0$ and the second $r_2=-r_0$: the symmetric stretch $(-1,0,1)$. For $\kappa=a+2b$, the outer rows give $-ar_1=2br_0=2br_2$, hence a multiple of $(a,-2b,a)$, the antisymmetric stretch. Substitution confirms that both vectors satisfy all three rows. The proof solves the same rows and checks the converse componentwise.

```lean
/-- For positive `a` and `b`, the symmetric stretch `(-1, 0, 1)` and the antisymmetric stretch
`(a, -2b, a)` span the eigenspaces of the chain for `a` and `a + 2b`. -/
theorem chain_stretches {a b : ℝ} (ha : 0 < a) (hb : 0 < b) :
    Module.End.eigenspace (chainH a b) a = Submodule.span ℝ {![-1, 0, 1]} ∧
    Module.End.eigenspace (chainH a b) (a + 2 * b) =
      Submodule.span ℝ {![a, -2 * b, a]} := by
  constructor
  · ext x
    rw [Module.End.mem_eigenspace_iff, Submodule.mem_span_singleton]
    constructor
    · intro h
      have h0 : a * (x 0 - x 1) = a * x 0 := congrFun h 0
      have h1 : b * (2 * x 1 - x 0 - x 2) = a * x 1 := congrFun h 1
      have e1 : x 1 = 0 := by
        have h3 : a * x 1 = 0 := by linear_combination (-1) * h0
        exact (mul_eq_zero.mp h3).resolve_left ha.ne'
      have e2 : x 0 + x 2 = 0 := by
        have h3 : b * (x 0 + x 2) = 0 := by
          linear_combination (-1) * h1 + (2 * b - a) * e1
        exact (mul_eq_zero.mp h3).resolve_left hb.ne'
      refine ⟨x 2, ?_⟩
      ext i
      fin_cases i
      · show x 2 * (-1) = x 0; linarith
      · show x 2 * 0 = x 1; linarith
      · show x 2 * 1 = x 2; ring
    · rintro ⟨c, rfl⟩
      ext i
      fin_cases i
      · show a * (c * (-1) - c * 0) = a * (c * (-1)); ring
      · show b * (2 * (c * 0) - c * (-1) - c * 1) = a * (c * 0); ring
      · show a * (c * 1 - c * 0) = a * (c * 1); ring
  · ext x
    rw [Module.End.mem_eigenspace_iff, Submodule.mem_span_singleton]
    constructor
    · intro h
      have h0 : a * (x 0 - x 1) = (a + 2 * b) * x 0 := congrFun h 0
      have h2 : a * (x 2 - x 1) = (a + 2 * b) * x 2 := congrFun h 2
      have e2 : x 2 - x 0 = 0 := by
        have h3 : b * (x 2 - x 0) = 0 := by linear_combination (h0 - h2) / 2
        exact (mul_eq_zero.mp h3).resolve_left hb.ne'
      obtain ⟨c, hc⟩ : ∃ c, x 0 = c * a := ⟨x 0 / a, (div_mul_cancel₀ _ ha.ne').symm⟩
      have e1 : x 1 = c * (-2 * b) := by
        apply mul_left_cancel₀ ha.ne'
        linear_combination (-1) * h0 - 2 * b * hc
      refine ⟨c, ?_⟩
      ext i
      fin_cases i
      · exact hc.symm
      · exact e1.symm
      · show c * a = x 2; linarith
    · rintro ⟨c, rfl⟩
      ext i
      fin_cases i
      · show a * (c * a - c * (-2 * b)) = (a + 2 * b) * (c * a); ring
      · show b * (2 * (c * (-2 * b)) - c * a - c * a) = (a + 2 * b) * (c * (-2 * b)); ring
      · show a * (c * a - c * (-2 * b)) = (a + 2 * b) * (c * a); ring
```

The last theorem verifies the symmetries by components and shows that the dipole and the polarizability are nonzero on the two active stretches. Both maps are linear, so these values are also their derivatives along the stretches. The dipole derivative along $(a,-2b,a)$ is $q(2a+4b)$, and the polarizability derivative along $(-1,0,1)$ is $2$. For displacements of Euclidean length one, these become $\sqrt2\,q(a+2b)/\sqrt{a^2+2b^2}$ and $\sqrt2$. By mutual exclusion, each stretch is silent in the other spectrum.

```lean
/-- The chain with equilibrium `(-d, 0, d)` has the symmetries required for mutual exclusion.
For positive `a`, `b` and nonzero `q`, its dipole changes along the antisymmetric stretch and
its polarizability along the symmetric one. -/
theorem mutual_exclusion_witness {a b q : ℝ} (d : ℝ) (ha : 0 < a) (hb : 0 < b)
    (hq : q ≠ 0) :
    (∀ x, chainInversion (chainInversion x) = x) ∧
    chainInversion ![-d, 0, d] = ![-d, 0, d] ∧
    (∀ x, chainH a b (chainInversion x) = chainInversion (chainH a b x)) ∧
    (∀ x, chainDipole q (chainInversion x) = -chainDipole q x) ∧
    (∀ x, chainPolarizability (chainInversion x) = chainPolarizability x) ∧
    chainDipole q ![a, -2 * b, a] ≠ 0 ∧ chainPolarizability ![-1, 0, 1] ≠ 0 := by
  refine ⟨fun x => ?_, ?_, fun x => ?_, fun x => ?_, fun x => ?_, ?_, ?_⟩
  · ext i
    fin_cases i
    · show -(-x 0) = x 0; ring
    · show -(-x 1) = x 1; ring
    · show -(-x 2) = x 2; ring
  · ext i
    fin_cases i
    · rfl
    · show -(0 : ℝ) = 0; norm_num
    · show -(-d) = d; ring
  · ext i
    fin_cases i
    · show a * (-x 2 - -x 1) = -(a * (x 2 - x 1)); ring
    · show b * (2 * (-x 1) - -x 2 - -x 0) = -(b * (2 * x 1 - x 0 - x 2)); ring
    · show a * (-x 0 - -x 1) = -(a * (x 0 - x 1)); ring
  · show q * (-x 2 - 2 * (-x 1) + -x 0) = -(q * (x 0 - 2 * x 1 + x 2)); ring
  · show -x 0 - -x 2 = x 2 - x 0; ring
  · show q * (a - 2 * (-2 * b) + a) ≠ 0
    have h : 0 < a - 2 * (-2 * b) + a := by linarith
    exact mul_ne_zero hq h.ne'
  · show (1 : ℝ) - (-1) ≠ 0; norm_num

end MutualExclusion
```

```lean
#print axioms MutualExclusion.mutual_exclusion
#print axioms MutualExclusion.degenerate_mode_splits
#print axioms MutualExclusion.degenerate_both_active
#print axioms MutualExclusion.chain_stretches
```

```
'MutualExclusion.mutual_exclusion' depends on axioms: [propext, Classical.choice, Quot.sound]
'MutualExclusion.degenerate_mode_splits' depends on axioms: [propext, Classical.choice, Quot.sound]
'MutualExclusion.degenerate_both_active' depends on axioms: [propext, Classical.choice, Quot.sound]
'MutualExclusion.chain_stretches' depends on axioms: [propext, Classical.choice, Quot.sound]
```
